import Mathlib

/-!
# Width of a drifting charge cloud: repulsion and field-dependent mobility

Carriers of charge ±q, released at one point, diffuse while a uniform field drives them to a collecting plane. σ² is their variance along one lateral axis.

Repulsion: N like carriers form a spherical cloud with σ²=⟨r²⟩/3 and d⟨r²⟩/dt=6D+2DNλ⟨M/r⟩. M is the fraction inside radius r, and λ=q²/(4πεk_BT), with permittivity ε and temperature T. To first order in Nλ/σ₀, where σ₀²=2Dt, the Gaussian value ⟨M/r⟩=1/(2√π·σ₀) is used. Dd is the diffusion coefficient D, nl is Nλ, and aa is the repulsion-free width σ₀.

Field-dependent mobility: for noninteracting carriers in a half-space, the arrival variance is 2Dz/v. The assumed drift speed is v=μE/(1+E/E_c), while D stays at μk_BT/q. Here x is the field magnitude E, y the crossover field E_c, zz the starting depth z, mob the low-field mobility μ, and th the thermal voltage k_BT/q.
-/

open Real

namespace WidthOfADriftingChargeCloud

/-- The first-order growth rate of ⟨r²⟩, 6D + 2DNλ/(2√π·σ₀), divided by 3 for one axis and by the growth rate 2D of σ₀², equals 1 + Nλ/(6√π·σ₀). -/
theorem weak_repulsion_variance_growth_ratio (Dd nl aa : ℝ) (hDd : 0 < Dd) (hnl : 0 < nl) (haa : 0 < aa) :
    (6 * Dd + 2 * Dd * nl / (2 * √π * aa)) / (3 * 2 * Dd) = 1 + nl / (6 * √π * aa) := by
  field_simp
  ring

/-- With D = μk_BT/q and v = μE/(1 + E/E_c), the arrival variance 2Dz/v equals the constant-mobility variance 2k_BTz/(qE) plus the term 2k_BTz/(qE_c), which is independent of E. The low-field mobility μ cancels. -/
theorem saturating_drift_variance_eq_reference_plus_floor (x y zz mob th : ℝ) (hx : 0 < x) (hy : 0 < y) (hzz : 0 < zz) (hmob : 0 < mob)
    (hth : 0 < th) :
    2 * mob * th * zz / (mob * x / (1 + x / y)) = 2 * th * zz / x + 2 * th * zz / y := by
  field_simp

end WidthOfADriftingChargeCloud
